import Mathlib

/-!
# Bending and stretching of a free elastic disc under a thin film

A thin, initially flat and stress-free isotropic disc with a free edge carries a much thinner film with uniform, isotropic tension. Slopes are small, von Kármán plate theory applies, and the deflection is assumed quadratic.

The disc has radius a, thickness t, Young's modulus Y and Poisson's ratio nu; r is the distance from its centre. The principal curvatures are k + d and k − d, with product q; a spherical shape has d = 0. Nr is the radial force per length of disc and film together.

Dp is the bending stiffness, B = Y t a⁴/384 the coefficient of q² in the stretching energy per area, and W the potential energy per area up to a constant. The film force per length, positive for tension, is f in general and flaw when given by the spherical force–curvature law with stretching. kc is the stability limit of the spherical curvature.
-/

open Real

namespace BendingAndStretchingOfAFree

/-- The stress function −Y t q (a² − r²)²/64 gives the radial force per length Nr = Y t q (a² − r²)/16, where Nr is the function's r-derivative divided by r. -/
theorem radial_force_from_stress_function (r a t Y q Nr : ℝ) (hr : 0 < r) (ha : 0 < a) (ht : 0 < t) (hY : 0 < Y) (hq : 0 < q)
    (eNr : Nr = deriv (fun r ↦ (-Y) * t * q / 64 * (a ^ 2 - r ^ 2) ^ 2) r / r) :
    Nr = Y * t * q * (a ^ 2 - r ^ 2) / 16 := by
  subst eNr
  have hder : HasDerivAt (fun r ↦ (-Y) * t * q / 64 * (a ^ 2 - r ^ 2) ^ 2) _ r :=
    ((((hasDerivAt_id' _).fun_pow 2).const_sub (a ^ 2)).fun_pow 2).const_mul ((-Y) * t * q / 64)
  rw [hder.deriv]
  field_simp
  ring

/-- The sum of the bending, stretching and film energies per area, written with the principal curvatures k + d and k − d, equals the expression W in terms of k and d. -/
theorem energy_in_mean_curvature_and_half_difference (a t Y k d f nu B Dp W : ℝ) (ha : 0 < a) (ht : 0 < t) (hY : 0 < Y) (hk : 0 < k)
    (hd : 0 < d) (hf : 0 < f) (hnu : 0 < nu) (hne : 12 * (1 - nu ^ 2) ≠ 0)
    (eB : B = Y * t * a ^ 4 / 384) (eDp : Dp = Y * t ^ 3 / (12 * (1 - nu ^ 2)))
    (eW : W = Dp * ((1 + nu) * k ^ 2 + (1 - nu) * d ^ 2) + B * (k ^ 2 - d ^ 2) ^ 2 - f * t * k) :
    Dp / 2 * ((k + d) ^ 2 + (k - d) ^ 2 + 2 * nu * (k + d) * (k - d)) + B * ((k + d) * (k - d)) ^ 2 - f * t * k = W := by
  subst eW eDp eB
  ring

/-- With the film force flaw, the spherical shape of curvature k has the residual edge moment Dp (1 + nu) k − flaw t/2 = −2 B k³. -/
theorem residual_edge_moment_of_spherical_shape (a t Y k nu B Dp kc flaw : ℝ) (ha : 0 < a) (ht : 0 < t) (hY : 0 < Y) (hk : 0 < k)
    (hnu : 0 < nu) (hne : 12 * (1 - nu ^ 2) ≠ 0) (hne1 : 6 * (1 - nu) ≠ 0)
    (eB : B = Y * t * a ^ 4 / 384) (eDp : Dp = Y * t ^ 3 / (12 * (1 - nu ^ 2)))
    (ekc : kc = 4 * t / (a ^ 2 * √(1 + nu)))
    (eflaw : flaw = Y * t ^ 2 * k / (6 * (1 - nu)) * (1 + (1 - nu) / (1 + nu) * (k / kc) ^ 2)) :
    Dp * (1 + nu) * k - flaw * t / 2 = (-2) * B * k ^ 3 := by
  subst eflaw ekc eDp eB
  grind

end BendingAndStretchingOfAFree
